import Mathlib

/-!
# Faradaic current and double-layer charging in pulse plating

A metal is plated with rectangular current pulses separated by off-times at zero applied current. The double-layer capacitance K per unit area is constant, and the reaction follows a Tafel law without back reaction, at constant surface concentration. B is the Tafel coefficient per factor e in current, so B times the logarithm of the faradaic current is the cathodic overpotential up to a constant. Currents are per unit area, cathodic ones positive.

During a pulse, t is the time since its start, J the applied current, iF the faradaic current, and g the ratio of J to the starting faradaic current, minus 1. In the off-time, t is the time since switch-off, J the faradaic current at switch-off, and idec the decaying faradaic current. z is the pulse length divided by BK/J, with J the applied current. In a settled train with fixed on- and off-times, g is proportional to z/(1 − e^(−z)).
-/

open Real

namespace FaradaicCurrentAndDoubleLayerCharging

/-- For the logistic faradaic current, the current that charges the double layer equals the applied current minus the faradaic current. -/
theorem charge_balance_during_pulse (t J B K g iF : ℝ) (ht : 0 < t) (hJ : 0 < J) (hB : 0 < B) (hK : 0 < K) (hg : 0 < g)
    (eiF : iF = J / (1 + g * exp ((-J) * t / (B * K)))) :
    K * deriv (fun t ↦ B * log (J / (1 + g * exp ((-J) * t / (B * K))))) t = J - iF := by
  subst eiF
  have hder : HasDerivAt (fun t ↦ B * log (J / (1 + g * exp ((-J) * t / (B * K))))) _ t :=
    (((hasDerivAt_const _ J).fun_div (((((hasDerivAt_id' _).const_mul (-J)).div_const (B * K)).exp.const_mul g).const_add 1) (by positivity)).log (by positivity)).const_mul B
  rw [hder.deriv]
  field_simp
  ring

/-- The logistic faradaic current rises at the rate iF(J − iF)/(BK) during the pulse. -/
theorem logistic_current_satisfies_rate_equation (t J B K g iF : ℝ) (ht : 0 < t) (hJ : 0 < J) (hB : 0 < B) (hK : 0 < K) (hg : 0 < g)
    (eiF : iF = J / (1 + g * exp ((-J) * t / (B * K)))) :
    deriv (fun t ↦ J / (1 + g * exp ((-J) * t / (B * K)))) t = iF * (J - iF) / (B * K) := by
  subst eiF
  have hder : HasDerivAt (fun t ↦ J / (1 + g * exp ((-J) * t / (B * K)))) _ t :=
    (hasDerivAt_const _ J).fun_div (((((hasDerivAt_id' _).const_mul (-J)).div_const (B * K)).exp.const_mul g).const_add 1) (by positivity)
  rw [hder.deriv]
  field_simp
  ring

/-- At the start of the pulse, the logistic formula gives the faradaic current J/(1 + g). -/
theorem logistic_current_at_pulse_start (J B K g : ℝ) (hJ : 0 < J) (hB : 0 < B) (hK : 0 < K) (hg : 0 < g) :
    J / (1 + g * exp ((-J) * 0 / (B * K))) = J / (1 + g) := by
  norm_num

/-- For the hyperbolically decaying faradaic current, the double layer discharges at a rate equal to that current. -/
theorem charge_balance_during_off_time (t J B K idec : ℝ) (ht : 0 < t) (hJ : 0 < J) (hB : 0 < B) (hK : 0 < K)
    (eidec : idec = J / (1 + J * t / (B * K))) :
    K * deriv (fun t ↦ B * log (J / (1 + J * t / (B * K)))) t = -idec := by
  subst eidec
  have hder : HasDerivAt (fun t ↦ B * log (J / (1 + J * t / (B * K)))) _ t :=
    (((hasDerivAt_const _ J).fun_div ((((hasDerivAt_id' _).const_mul J).div_const (B * K)).const_add 1) (by positivity)).log (by positivity)).const_mul B
  rw [hder.deriv]
  field_simp
  ring

/-- The derivative of the factor z/(1 − e^(−z)) with respect to the scaled pulse length z is e^(−z)(e^z − 1 − z)/(1 − e^(−z))². -/
theorem deriv_starting_ratio_factor (z : ℝ) (hz : 0 < z) (hne : 1 - exp (-z) ≠ 0) (hne1 : (1 - exp (-z)) ^ 2 ≠ 0) :
    deriv (fun z ↦ z / (1 - exp (-z))) z = exp (-z) * (exp z - 1 - z) / (1 - exp (-z)) ^ 2 := by
  have hder : HasDerivAt (fun z ↦ z / (1 - exp (-z))) _ z :=
    (hasDerivAt_id' _).fun_div ((hasDerivAt_id' _).fun_neg.exp.const_sub 1) hne
  rw [hder.deriv]
  simp only [Real.exp_add, Real.exp_sub, Real.exp_neg]
  field_simp

end FaradaicCurrentAndDoubleLayerCharging
